import Mathlib

/-!
# First-order anharmonic corrections to the partition functions of a Morse stretch and a degenerate bend

The anharmonic factor F of a vibration is its partition function divided by that of the harmonic oscillator with the same mass and curvature. Tk is the thermal energy k_BT, and hw is the harmonic quantum ħω of the mode considered.

A Morse stretch has well depth D and anharmonicity xₑ = hw/(4·D). For Tk ≪ D, its classical factor is taken as F = 1 + Tk/(2·D) to first order.

A doubly degenerate bend has potential ½·ff·ρ² + cc·ρ⁴, with ρ² = X² + Y², force constant ff and quartic coefficient cc. In the quantum harmonic thermal state, X and Y are independent Gaussians with variance σ² = hw/(2·ff·tanh(u/2)), where u = hw/Tk. First-order perturbation theory gives ln F = −8·cc·σ⁴/Tk, taken as a premise. The dimensionless anharmonicity is λ = cc·hw/ff². All parameters are positive.
-/

open Real

namespace FirstOrderAnharmonicCorrectionsToThe

/-- With xₑ = ħω/(4D), the first-order classical correction k_BT/(2D) to the anharmonic factor of a Morse stretch equals 2xₑ·k_BT/ħω. -/
theorem classical_morse_correction_in_terms_of_anharmonicity (D Tk hw : ℝ) (hD : 0 < D) (hTk : 0 < Tk) (hhw : 0 < hw) :
    2 * (hw / (4 * D)) * Tk / hw = Tk / (2 * D) := by
  field_simp
  ring

/-- With the quantum thermal variance σ² inserted, the first-order expression −8·cc·σ⁴/(k_BT) for ln F of the degenerate bend equals −2λu·coth²(u/2), where λ = cc·ħω/ff² and u = ħω/(k_BT). -/
theorem quantum_bend_correction_in_dimensionless_form (ff cc Tk hw : ℝ) (hff : 0 < ff) (hcc : 0 < cc) (hTk : 0 < Tk) (hhw : 0 < hw) :
    (-8) * cc / Tk * (hw / (2 * ff * tanh (hw / (2 * Tk)))) ^ 2 = (-2) * (cc * hw / ff ^ 2) * (hw / Tk) / (tanh (hw / (2 * Tk))) ^ 2 := by
  ring

end FirstOrderAnharmonicCorrectionsToThe
